import Mathlib

/-!
# Cavity and mechanical amplitudes during a blue-detuned optomechanical pulse

A laser pulse, blue-detuned from a cavity by the mechanical frequency, creates photon-phonon pairs. The coupling is linearised and constant, the sidebands are resolved, and the mechanical mode has no damping or heating during the pulse. With the free evolution removed, the cavity mode a and the mechanical mode b interact through ħg(ab + a†b†).

Here g > 0 is the coupling rate, k the energy decay rate of the cavity, and t the time since the start of the pulse. The coefficients u and v give the parts of the modes that stem from the initial mechanical operator: a(t) contains −i·u·b†(0), and b†(t) contains v·b†(0). Their exponents are lamp = −k/4 + w and lamm = −k/4 − w, with w = √(k²/16 + g²).
-/

open Real

namespace CavityAndMechanicalAmplitudesDuringA

/-- The time derivative of the explicit mechanical coefficient v is the coupling rate g times the cavity coefficient u. -/
theorem deriv_mechanical_coefficient_eq_coupling_mul_cavity_coefficient (g k t w lamm lamp u : ℝ) (hg : 0 < g) (hk : 0 < k) (ht : 0 < t) (hne : lamp - lamm ≠ 0)
    (hne1 : (-k) / 4 + √(k ^ 2 / 16 + g ^ 2) - ((-k) / 4 - √(k ^ 2 / 16 + g ^ 2)) ≠ 0)
    (ew : w = √(k ^ 2 / 16 + g ^ 2)) (elamm : lamm = (-k) / 4 - w)
    (elamp : lamp = (-k) / 4 + w)
    (eu : u = g * (exp (lamp * t) - exp (lamm * t)) / (lamp - lamm)) :
    deriv (fun t ↦ (((-k) / 4 + √(k ^ 2 / 16 + g ^ 2)) * exp (((-k) / 4 - √(k ^ 2 / 16 + g ^ 2)) * t) - ((-k) / 4 - √(k ^ 2 / 16 + g ^ 2)) * exp (((-k) / 4 + √(k ^ 2 / 16 + g ^ 2)) * t)) / ((-k) / 4 + √(k ^ 2 / 16 + g ^ 2) - ((-k) / 4 - √(k ^ 2 / 16 + g ^ 2)))) t = g * u := by
  subst eu elamp elamm ew
  have hder : HasDerivAt (fun t ↦ (((-k) / 4 + √(k ^ 2 / 16 + g ^ 2)) * exp (((-k) / 4 - √(k ^ 2 / 16 + g ^ 2)) * t) - ((-k) / 4 - √(k ^ 2 / 16 + g ^ 2)) * exp (((-k) / 4 + √(k ^ 2 / 16 + g ^ 2)) * t)) / ((-k) / 4 + √(k ^ 2 / 16 + g ^ 2) - ((-k) / 4 - √(k ^ 2 / 16 + g ^ 2)))) _ t :=
    ((((hasDerivAt_id' _).const_mul ((-k) / 4 - √(k ^ 2 / 16 + g ^ 2))).exp.const_mul ((-k) / 4 + √(k ^ 2 / 16 + g ^ 2))).fun_sub (((hasDerivAt_id' _).const_mul ((-k) / 4 + √(k ^ 2 / 16 + g ^ 2))).exp.const_mul ((-k) / 4 - √(k ^ 2 / 16 + g ^ 2)))).div_const ((-k) / 4 + √(k ^ 2 / 16 + g ^ 2) - ((-k) / 4 - √(k ^ 2 / 16 + g ^ 2)))
  rw [hder.deriv]
  grind

/-- The time derivative of the explicit cavity coefficient u is the sum of a decay term, −k·u/2, and a term from the coupling to the mechanical mode, g·v. -/
theorem deriv_cavity_coefficient_eq_decay_add_coupling (g k t w lamm lamp u v : ℝ) (hg : 0 < g) (hk : 0 < k) (ht : 0 < t)
    (hne : lamp - lamm ≠ 0)
    (hne1 : (-k) / 4 + √(k ^ 2 / 16 + g ^ 2) - ((-k) / 4 - √(k ^ 2 / 16 + g ^ 2)) ≠ 0)
    (ew : w = √(k ^ 2 / 16 + g ^ 2)) (elamm : lamm = (-k) / 4 - w)
    (elamp : lamp = (-k) / 4 + w)
    (eu : u = g * (exp (lamp * t) - exp (lamm * t)) / (lamp - lamm))
    (ev : v = (lamp * exp (lamm * t) - lamm * exp (lamp * t)) / (lamp - lamm)) :
    deriv (fun t ↦ g * (exp (((-k) / 4 + √(k ^ 2 / 16 + g ^ 2)) * t) - exp (((-k) / 4 - √(k ^ 2 / 16 + g ^ 2)) * t)) / ((-k) / 4 + √(k ^ 2 / 16 + g ^ 2) - ((-k) / 4 - √(k ^ 2 / 16 + g ^ 2)))) t = (-k) * u / 2 + g * v := by
  subst ev eu elamp elamm ew
  have hder : HasDerivAt (fun t ↦ g * (exp (((-k) / 4 + √(k ^ 2 / 16 + g ^ 2)) * t) - exp (((-k) / 4 - √(k ^ 2 / 16 + g ^ 2)) * t)) / ((-k) / 4 + √(k ^ 2 / 16 + g ^ 2) - ((-k) / 4 - √(k ^ 2 / 16 + g ^ 2)))) _ t :=
    ((((hasDerivAt_id' _).const_mul ((-k) / 4 + √(k ^ 2 / 16 + g ^ 2))).exp.fun_sub ((hasDerivAt_id' _).const_mul ((-k) / 4 - √(k ^ 2 / 16 + g ^ 2))).exp).const_mul g).div_const ((-k) / 4 + √(k ^ 2 / 16 + g ^ 2) - ((-k) / 4 - √(k ^ 2 / 16 + g ^ 2)))
  rw [hder.deriv]
  ring

end CavityAndMechanicalAmplitudesDuringA
